import Mathlib

/-!
# Equilibrium conversion in a gas reaction 2 A ⇌ B + C

In an ideal gas mixture at fixed temperature and pressure, a substance A reacts according to 2 A ⇌ B + C, where B and C are different substances. The feed contains no B or C, and no other reaction occurs. K is the equilibrium constant of the reaction as written, for two moles of A consumed. The converted fraction is the amount of A consumed divided by the amount fed; its equilibrium value is called xK when given in terms of K, and xT when given in terms of the absolute temperature T. The reaction enthalpy ΔH° and entropy ΔS°, also for two moles of A, are taken as independent of temperature. They enter as hh = ΔH°/R and ss = ΔS°/R, with R the gas constant, so that ln K = −hh/T + ss.
-/

open Real

namespace EquilibriumConversionInAGasReaction

/-- The converted fraction 2√K/(1 + 2√K) satisfies the mass-action law: with xK/2 moles of each product and 1 − xK moles of A per mole fed, the reaction quotient equals K. -/
theorem equilibrium_conversion_satisfies_mass_action (K xK : ℝ) (hK : 0 < K) (hne : (1 - xK) ^ 2 ≠ 0) (exK : xK = 2 * √K / (1 + 2 * √K)) :
    (xK / 2) ^ 2 / (1 - xK) ^ 2 = K := by
  subst exK
  field_simp
  rw [Real.sq_sqrt (by positivity)]
  ring

/-- For an endothermic reaction with positive reaction entropy, the derivative of the equilibrium converted fraction with respect to temperature is xT(1 − xT)·ΔH°/(2RT²). -/
theorem temperature_slope_of_equilibrium_conversion (T hh ss xT : ℝ) (hT : 0 < T) (hhh : 0 < hh) (hss : 0 < ss)
    (exT : xT = 1 / (1 + exp ((hh / T - ss) / 2) / 2)) :
    deriv (fun T ↦ 1 / (1 + exp ((hh / T - ss) / 2) / 2)) T = xT * (1 - xT) * hh / (2 * T ^ 2) := by
  subst exT
  have hder : HasDerivAt (fun T ↦ 1 / (1 + exp ((hh / T - ss) / 2) / 2)) _ T :=
    (hasDerivAt_const _ 1).fun_div ((((((hasDerivAt_const _ hh).fun_div (hasDerivAt_id' _) (by positivity)).sub_const ss).div_const 2).exp.div_const 2).const_add 1) (by positivity)
  rw [hder.deriv]
  field_simp
  ring

end EquilibriumConversionInAGasReaction
